import Mathlib

/-!
# Fourth-order terms of a Rosenfeld-type functional for equal hard spheres

A uniform fluid of equal hard spheres has radius w, packing fraction y and number density e0 = 3y/(4πw³). Its weighted densities are n₀ = e0, n₁ = w·e0, n₂ = 3y/w and n₃ = y. In Rosenfeld's ansatz for Φ, the excess free energy per volume in units of kT, the term of fourth order in density is

Φ₄ = p·n₀n₃³ + q·n₁n₂n₃² + s·n₂³n₃/(24π),

with numerical coefficients p, q and s. Matching the fourth virial coefficient of equal spheres, instead of imposing the scaled-particle condition for an infinitely large sphere, changes p + 3q + 3s/2 by an amount Δ. If s is assumed to take the whole change, Φ changes by Δ·n₂³n₃/(36π), and the chemical potential of a sphere of radius w changes by Δ·n₂²(w²n₃/3 + w³n₂/27) in units of kT. The theorems evaluate these expressions algebraically.
-/

open Real

namespace FourthOrderTermsOfARosenfeld

/-- For equal spheres with positive radius w, packing fraction y and coefficients p, q, s, the fourth-order excess free energy per particle in units of kT, Φ₄/e0, equals y³(p + 3q + 3s/2). -/
theorem fourth_order_free_energy_per_particle_of_equal_spheres (y p q s w e0 : ℝ) (hy : 0 < y) (hp : 0 < p) (hq : 0 < q) (hs : 0 < s) (hw : 0 < w)
    (ee0 : e0 = 3 * y / (4 * π * w ^ 3)) :
    (p * e0 * y ^ 3 + q * (w * e0) * (3 * y / w) * y ^ 2 + s * (3 * y / w) ^ 3 * y / (24 * π)) / e0 = y ^ 3 * (p + 3 * q + 3 * s / 2) := by
  subst ee0
  field_simp
  ring

/-- For equal spheres with positive radius w and packing fraction y, the factor n₂²(w²n₃/3 + w³n₂/27) that multiplies Δ in the correction to the chemical potential equals 4y³. -/
theorem chemical_potential_correction_factor_of_equal_spheres (y w : ℝ) (hy : 0 < y) (hw : 0 < w) :
    (3 * y / w) ^ 2 * (w ^ 2 * y / 3 + w ^ 3 * (3 * y / w) / 27) = 4 * y ^ 3 := by
  field_simp
  ring

end FourthOrderTermsOfARosenfeld
